import Mathlib

/-!
# Thermal creep and the pressure difference in a dead-end gauge tube

An ideal gas (molar mass Mm, gas constant Rg, pressure p, temperature T, viscosity mu, density p·Mm/(Rg·T)) flows steadily without inertia in a long dead-end tube of radius a, much larger than the mean free path, joining a chamber at temperature Ta to a gauge at Tb. Both p and T are uniform over each cross-section; pp and Tp are their axial derivatives toward the gauge. At radius r the axial velocity is u = Au + B(1 − r²/a²). The wall velocity is thermal creep alone, giving Au = 3·Rg·mu·Tp/(4·Mm·p); the Stokes equation gives B = −a²·pp/(4·mu). Zero net flow requires pp to equal ppz = 6·Rg·mu²·Tp/(Mm·a²·p). The constants c1, c2 parametrize an added velocity c1 + c2·ln r. With the hard-sphere law mu² = m1²·T/Ta (m1: viscosity at Ta), Cs is the squared gauge pressure minus the squared chamber pressure.
-/

open Real

namespace ThermalCreepAndThePressureDifference

/-- At the wall r = a, the plug-plus-parabola velocity equals the thermal creep velocity (3/4)·mu·Tp/(ρ·T), where ρ = p·Mm/(Rg·T) is the ideal gas density. -/
theorem wall_velocity_eq_thermal_creep (a mu Rg Mm p T Tp pp : ℝ) (ha : 0 < a) (hmu : 0 < mu) (hRg : 0 < Rg) (hMm : 0 < Mm)
    (hp : 0 < p) (hT : 0 < T) (hTp : 0 < Tp) (hpp : 0 < pp) :
    3 * Rg * mu * Tp / (4 * Mm * p) + (-a ^ 2) * pp / (4 * mu) * (1 - a ^ 2 / a ^ 2) = 3 / 4 * mu * Tp / (p * Mm / (Rg * T) * T) := by
  field_simp
  ring

/-- When the pressure gradient has its zero-net-flow value ppz, the plug-plus-parabola velocity equals Au·(2r²/a² − 1). -/
theorem velocity_profile_at_zero_net_flow (r a mu Rg Mm p Tp Au ppz : ℝ) (hr : 0 < r) (ha : 0 < a) (hmu : 0 < mu) (hRg : 0 < Rg)
    (hMm : 0 < Mm) (hp : 0 < p) (hTp : 0 < Tp) (eAu : Au = 3 * Rg * mu * Tp / (4 * Mm * p))
    (eppz : ppz = 6 * Rg * mu ^ 2 * Tp / (Mm * a ^ 2 * p)) :
    3 * Rg * mu * Tp / (4 * Mm * p) + (-a ^ 2) * ppz / (4 * mu) * (1 - r ^ 2 / a ^ 2) = Au * (2 * r ^ 2 / a ^ 2 - 1) := by
  subst eppz eAu
  field_simp
  ring

/-- For positive r, c1 and c2, the radius r times the radial derivative of c1 + c2·ln r equals the constant c2. -/
theorem radius_mul_deriv_log_profile_eq_const (r c1 c2 : ℝ) (hr : 0 < r) (hc1 : 0 < c1) (hc2 : 0 < c2) :
    r * deriv (fun r ↦ c1 + c2 * log r) r = c2 := by
  have hder : HasDerivAt (fun r ↦ c1 + c2 * log r) _ r :=
    (((hasDerivAt_id' _).log (by positivity)).const_mul c2).const_add c1
  rw [hder.deriv]
  field_simp

/-- The product of 12·Rg/(Mm·a²), the squared hard-sphere viscosity at the mean temperature (Ta + Tb)/2, and the temperature difference Tb − Ta equals Cs = 6·Rg·m1²·(Tb² − Ta²)/(Mm·a²·Ta). -/
theorem hard_sphere_midpoint_rule_eq_squared_pressure_difference (a Rg Mm Ta Tb m1 Cs : ℝ) (ha : 0 < a) (hRg : 0 < Rg) (hMm : 0 < Mm) (hTa : 0 < Ta)
    (hTb : 0 < Tb) (hm1 : 0 < m1)
    (eCs : Cs = 6 * Rg * m1 ^ 2 * (Tb ^ 2 - Ta ^ 2) / (Mm * a ^ 2 * Ta)) :
    2 * 6 * Rg * (m1 ^ 2 * (Ta + Tb) / (2 * Ta)) * (Tb - Ta) / (Mm * a ^ 2) = Cs := by
  subst eCs
  ring

end ThermalCreepAndThePressureDifference
